import Mathlib

/-!
# Ripening of monolayer islands: edge chemical potential and the limit of vanishing coverage

Circular islands, one atomic layer high, exchange adatoms by quasi-steady diffusion over a flat terrace, without deposition or evaporation. The adatoms are dilute and in local equilibrium with the island edges. Ri is the radius of an island, bet the isotropic free energy per length of its edge, and Om the area per atom in the island.

z is an island radius divided by the critical radius R*, at which an island neither grows nor shrinks. In the limit of vanishing coverage, the relative growth rate (dR/dt)/R of an island of radius R is, to leading order, (z − 1)/z³ times a positive factor independent of z. In the self-similar state, the drift function u₀ = −dz/d(ln R*) is then (z³ − 27z/4 + 27/4)/z².
-/

open Real

namespace RipeningOfMonolayerIslandsEdgeChemical

/-- The derivative of the edge free energy 2π·Ri·bet with respect to the radius, divided by that of the number of atoms π·Ri²/Om, is bet·Om/Ri. This ratio is the rise in chemical potential due to the curvature of the edge. -/
theorem edge_chemical_potential_eq (Ri bet Om : ℝ) (hRi : 0 < Ri) (hbet : 0 < bet) (hOm : 0 < Om)
    (hne : deriv (fun Ri ↦ π * Ri ^ 2 / Om) Ri ≠ 0) :
    deriv (fun Ri ↦ 2 * π * Ri * bet) Ri / deriv (fun Ri ↦ π * Ri ^ 2 / Om) Ri = bet * Om / Ri := by
  have hder1 : HasDerivAt (fun Ri ↦ 2 * π * Ri * bet) _ Ri :=
    ((hasDerivAt_id' _).const_mul (2 * π)).mul_const bet
  have hder2 : HasDerivAt (fun Ri ↦ π * Ri ^ 2 / Om) _ Ri :=
    (((hasDerivAt_id' _).fun_pow 2).const_mul π).div_const Om
  rw [hder1.deriv, hder2.deriv]
  field_simp
  ring

/-- The derivative with respect to z of the scaled relative growth rate (z − 1)/z³ is (3 − 2z)/z⁴. -/
theorem deriv_scaled_relative_growth_rate (z : ℝ) (hz : 0 < z) :
    deriv (fun z ↦ (z - 1) / z ^ 3) z = (3 - 2 * z) / z ^ 4 := by
  have hder : HasDerivAt (fun z ↦ (z - 1) / z ^ 3) _ z :=
    ((hasDerivAt_id' _).sub_const 1).fun_div ((hasDerivAt_id' _).fun_pow 3) (by positivity)
  rw [hder.deriv]
  field_simp
  ring

/-- The numerator of the drift function u₀, z³ − 27z/4 + 27/4, factors into (z − 3/2)²(z + 3). -/
theorem drift_numerator_factorization (z : ℝ) (hz : 0 < z) :
    z ^ 3 - 27 / 4 * z + 27 / 4 = (z - 3 / 2) ^ 2 * (z + 3) := by
  ring

end RipeningOfMonolayerIslandsEdgeChemical
